import Mathlib

/-!
# Activity coefficients and composition scales in a ternary solution

Solvent 1 contains solutes 2 and 3 at fixed temperature and pressure. The amounts are n1, n2, n3, with total nt; the mole fractions are x1, x2, x3. In the model, the excess Gibbs energy over RT is (A12·n1·n2 + A13·n1·n3 + A23·n2·n3)/nt with constant A12, A13, A23. Its derivative with respect to a solute's amount is ln γ, where γ is that solute's mole-fraction activity coefficient.

M1, M2, M3 are molar masses, w2 and w3 the solutes' mass percents, Sw the sum of mass percent over molar mass for all components, Dw = M1·Sw/100, and xw2 the mole fraction of solute 2.

A solute's f is its activity divided by its mass percent, scaled to 1 at infinite dilution. A mass-percent interaction coefficient is the infinite-dilution derivative of one solute's log10 f with respect to the other's mass percent. Lam is 100 ln 10.
-/

open Real

namespace ActivityCoefficientsAndCompositionScalesIn

/-- The derivative of the ideal mixing term, the sum of each amount times the logarithm of its mole fraction, with respect to n2 at fixed n1 and n3 is the logarithm of the mole fraction of solute 2. -/
theorem deriv_ideal_mixing_term_eq_log_mole_fraction (n1 n2 n3 nt : ℝ) (hn1 : 0 < n1) (hn2 : 0 < n2) (hn3 : 0 < n3) (ent : nt = n1 + n2 + n3) :
    deriv (fun n2 ↦ n1 * log (n1 / (n1 + n2 + n3)) + n2 * log (n2 / (n1 + n2 + n3)) + n3 * log (n3 / (n1 + n2 + n3))) n2 = log (n2 / nt) := by
  subst ent
  have hder : HasDerivAt (fun n2 ↦ n1 * log (n1 / (n1 + n2 + n3)) + n2 * log (n2 / (n1 + n2 + n3)) + n3 * log (n3 / (n1 + n2 + n3))) _ n2 :=
    (((((hasDerivAt_const _ n1).fun_div (((hasDerivAt_id' _).const_add n1).add_const n3) (by positivity)).log (by positivity)).const_mul n1).fun_add ((hasDerivAt_id' _).fun_mul (((hasDerivAt_id' _).fun_div (((hasDerivAt_id' _).const_add n1).add_const n3) (by positivity)).log (by positivity)))).fun_add ((((hasDerivAt_const _ n3).fun_div (((hasDerivAt_id' _).const_add n1).add_const n3) (by positivity)).log (by positivity)).const_mul n3)
  rw [hder.deriv]
  field_simp
  ring

/-- The derivative of the model's excess Gibbs energy over RT with respect to n2, which is ln γ of solute 2, is expressed through the mole fractions. -/
theorem log_activity_coefficient_solute_two (n1 n2 n3 A12 A13 A23 nt : ℝ) (hn1 : 0 < n1) (hn2 : 0 < n2) (hn3 : 0 < n3)
    (ent : nt = n1 + n2 + n3) :
    deriv (fun n2 ↦ (A12 * n1 * n2 + A13 * n1 * n3 + A23 * n2 * n3) / (n1 + n2 + n3)) n2 = A12 * (1 - n2 / nt - n3 / nt) + A23 * (n3 / nt) - (A12 * (1 - n2 / nt - n3 / nt) * (n2 / nt) + A13 * (1 - n2 / nt - n3 / nt) * (n3 / nt) + A23 * (n2 / nt) * (n3 / nt)) := by
  subst ent
  have hder : HasDerivAt (fun n2 ↦ (A12 * n1 * n2 + A13 * n1 * n3 + A23 * n2 * n3) / (n1 + n2 + n3)) _ n2 :=
    ((((hasDerivAt_id' _).const_mul (A12 * n1)).add_const (A13 * n1 * n3)).fun_add (((hasDerivAt_id' _).const_mul A23).mul_const n3)).fun_div (((hasDerivAt_id' _).const_add n1).add_const n3) (by positivity)
  rw [hder.deriv]
  field_simp
  ring

/-- The derivative of the model's excess Gibbs energy over RT with respect to n3, which is ln γ of solute 3, is expressed through the mole fractions. -/
theorem log_activity_coefficient_solute_three (n1 n2 n3 A12 A13 A23 nt : ℝ) (hn1 : 0 < n1) (hn2 : 0 < n2) (hn3 : 0 < n3)
    (ent : nt = n1 + n2 + n3) :
    deriv (fun n3 ↦ (A12 * n1 * n2 + A13 * n1 * n3 + A23 * n2 * n3) / (n1 + n2 + n3)) n3 = A13 * (1 - n2 / nt - n3 / nt) + A23 * (n2 / nt) - (A12 * (1 - n2 / nt - n3 / nt) * (n2 / nt) + A13 * (1 - n2 / nt - n3 / nt) * (n3 / nt) + A23 * (n2 / nt) * (n3 / nt)) := by
  subst ent
  have hder : HasDerivAt (fun n3 ↦ (A12 * n1 * n2 + A13 * n1 * n3 + A23 * n2 * n3) / (n1 + n2 + n3)) _ n3 :=
    ((((hasDerivAt_id' _).const_mul (A13 * n1)).const_add (A12 * n1 * n2)).fun_add ((hasDerivAt_id' _).const_mul (A23 * n2))).fun_div ((hasDerivAt_id' _).const_add (n1 + n2)) (by positivity)
  rw [hder.deriv]
  field_simp
  ring

/-- This is the derivative of the model's ln γ of solute 2 with respect to x3 at finite solute content, with x2 fixed and the solvent making up the balance. -/
theorem deriv_log_gamma_two_wrt_x3 (x2 x3 A12 A13 A23 x1 : ℝ) (hx2 : 0 < x2) (hx3 : 0 < x3) (ex1 : x1 = 1 - x2 - x3) :
    deriv (fun x3 ↦ A12 * (1 - x2 - x3) + A23 * x3 - (A12 * (1 - x2 - x3) * x2 + A13 * (1 - x2 - x3) * x3 + A23 * x2 * x3)) x3 = A23 - A12 + A12 * x2 - A13 * (x1 - x3) - A23 * x2 := by
  subst ex1
  have hder : HasDerivAt (fun x3 ↦ A12 * (1 - x2 - x3) + A23 * x3 - (A12 * (1 - x2 - x3) * x2 + A13 * (1 - x2 - x3) * x3 + A23 * x2 * x3)) _ x3 :=
    ((((hasDerivAt_id' _).const_sub (1 - x2)).const_mul A12).fun_add ((hasDerivAt_id' _).const_mul A23)).fun_sub ((((((hasDerivAt_id' _).const_sub (1 - x2)).const_mul A12).mul_const x2).fun_add ((((hasDerivAt_id' _).const_sub (1 - x2)).const_mul A13).fun_mul (hasDerivAt_id' _))).fun_add ((hasDerivAt_id' _).const_mul (A23 * x2)))
  rw [hder.deriv]
  ring

/-- This is the derivative of the model's ln γ of solute 3 with respect to x2 at finite solute content, with x3 fixed and the solvent making up the balance. -/
theorem deriv_log_gamma_three_wrt_x2 (x2 x3 A12 A13 A23 x1 : ℝ) (hx2 : 0 < x2) (hx3 : 0 < x3) (ex1 : x1 = 1 - x2 - x3) :
    deriv (fun x2 ↦ A13 * (1 - x2 - x3) + A23 * x2 - (A12 * (1 - x2 - x3) * x2 + A13 * (1 - x2 - x3) * x3 + A23 * x2 * x3)) x2 = A23 - A13 + A13 * x3 - A12 * (x1 - x2) - A23 * x3 := by
  subst ex1
  have hder : HasDerivAt (fun x2 ↦ A13 * (1 - x2 - x3) + A23 * x2 - (A12 * (1 - x2 - x3) * x2 + A13 * (1 - x2 - x3) * x3 + A23 * x2 * x3)) _ x2 :=
    (((((hasDerivAt_id' _).const_sub 1).sub_const x3).const_mul A13).fun_add ((hasDerivAt_id' _).const_mul A23)).fun_sub (((((((hasDerivAt_id' _).const_sub 1).sub_const x3).const_mul A12).fun_mul (hasDerivAt_id' _)).fun_add (((((hasDerivAt_id' _).const_sub 1).sub_const x3).const_mul A13).mul_const x3)).fun_add (((hasDerivAt_id' _).const_mul A23).mul_const x3))
  rw [hder.deriv]
  ring

/-- At zero solute content, the derivative of the model's ln γ of solute 2 with respect to x3 is A23 − A12 − A13. -/
theorem deriv_log_gamma_two_wrt_x3_at_zero_solute (A12 A13 A23 : ℝ) :
    deriv (fun x3 ↦ A12 * (1 - 0 - x3) + A23 * x3 - (A12 * (1 - 0 - x3) * 0 + A13 * (1 - 0 - x3) * x3 + A23 * 0 * x3)) 0 = A23 - A12 - A13 := by
  have hder : HasDerivAt (fun x3 ↦ A12 * (1 - 0 - x3) + A23 * x3 - (A12 * (1 - 0 - x3) * 0 + A13 * (1 - 0 - x3) * x3 + A23 * 0 * x3)) _ 0 :=
    ((((hasDerivAt_id' _).const_sub (1 - 0)).const_mul A12).fun_add ((hasDerivAt_id' _).const_mul A23)).fun_sub ((((((hasDerivAt_id' _).const_sub (1 - 0)).const_mul A12).mul_const 0).fun_add ((((hasDerivAt_id' _).const_sub (1 - 0)).const_mul A13).fun_mul (hasDerivAt_id' _))).fun_add ((hasDerivAt_id' _).const_mul (A23 * 0)))
  rw [hder.deriv]
  ring

/-- At zero solute content, the derivative of the model's ln γ of solute 3 with respect to x2 is A23 − A12 − A13. -/
theorem deriv_log_gamma_three_wrt_x2_at_zero_solute (A12 A13 A23 : ℝ) :
    deriv (fun x2 ↦ A13 * (1 - x2 - 0) + A23 * x2 - (A12 * (1 - x2 - 0) * x2 + A13 * (1 - x2 - 0) * 0 + A23 * x2 * 0)) 0 = A23 - A12 - A13 := by
  have hder : HasDerivAt (fun x2 ↦ A13 * (1 - x2 - 0) + A23 * x2 - (A12 * (1 - x2 - 0) * x2 + A13 * (1 - x2 - 0) * 0 + A23 * x2 * 0)) _ 0 :=
    (((((hasDerivAt_id' _).const_sub 1).sub_const 0).const_mul A13).fun_add ((hasDerivAt_id' _).const_mul A23)).fun_sub (((((((hasDerivAt_id' _).const_sub 1).sub_const 0).const_mul A12).fun_mul (hasDerivAt_id' _)).fun_add (((((hasDerivAt_id' _).const_sub 1).sub_const 0).const_mul A13).mul_const 0)).fun_add (((hasDerivAt_id' _).const_mul A23).mul_const 0))
  rw [hder.deriv]
  ring

/-- The mole fraction of solute 2, computed from the mass percents and molar masses, equals M1·w2/(100·M2·Dw). -/
theorem mole_fraction_from_mass_percents (M1 M2 M3 w2 w3 Dw Sw xw2 : ℝ) (hM1 : 0 < M1) (hM2 : 0 < M2) (hM3 : 0 < M3)
    (hw2 : 0 < w2) (hw3 : 0 < w3) (hne : M2 * Sw ≠ 0) (hne1 : 100 * M2 * Dw ≠ 0)
    (eDw : Dw = 1 + w2 * (M1 - M2) / (100 * M2) + w3 * (M1 - M3) / (100 * M3))
    (eSw : Sw = (100 - w2 - w3) / M1 + w2 / M2 + w3 / M3) (exw2 : xw2 = w2 / (M2 * Sw)) :
    xw2 = M1 * w2 / (100 * M2 * Dw) := by
  subst exw2 eSw eDw
  field_simp
  ring

/-- The conversion e ↦ (M3/M2)·e + (M2 − M3)/(Lam·M2), which takes the mass-percent interaction coefficient for the effect of solute 3 on solute 2 to the one for the effect of 2 on 3, leaves the value 1/Lam unchanged. -/
theorem reciprocity_conversion_fixes_inverse_lam (M2 M3 Lam : ℝ) (hM2 : 0 < M2) (hM3 : 0 < M3) (hne : Lam ≠ 0) (hne1 : Lam * M2 ≠ 0)
    (eLam : Lam = 100 * log 10) :
    M3 / M2 / Lam + (M2 - M3) / (Lam * M2) = 1 / Lam := by
  subst eLam
  field_simp
  ring

end ActivityCoefficientsAndCompositionScalesIn
